import Mathlib

/-!
# Dissolution of a compound MₘSnₙ in liquid tin

A crystalline compound MₘSnₙ of fixed composition, such as FeSn₂, dissolves in liquid tin at fixed pressure. One formula unit holds m atoms of M and n atoms of tin. The mole fraction of M in the liquid is x, and that of tin is 1 − x.

The standard Gibbs energy of dissolution is h0 − th·s0 per mole of formula units, where th is the absolute temperature, h0 the enthalpy of dissolution and s0 the entropy of dissolution without the mixing part. Both h0 and s0 are taken as independent of temperature.

In the counting of arrangements, M and tin atoms are placed at random on the positions of the liquid, and atom numbers are large. The liquid is pure tin at first, and z is the number of formula units dissolved per initial tin atom, so that the mole fraction of M is m·z/(1 + (m + n)·z).
-/

open Real

namespace DissolutionOfACompoundMSn

/-- For constant enthalpy and entropy of dissolution, the standard Gibbs energy of dissolution divided by temperature has the temperature derivative −h0/th². -/
theorem deriv_gibbs_energy_over_temperature (h0 s0 th : ℝ) (hh0 : 0 < h0) (hs0 : 0 < s0) (hth : 0 < th) :
    deriv (fun th ↦ (h0 - th * s0) / th) th = (-h0) / th ^ 2 := by
  have hder : HasDerivAt (fun th ↦ (h0 - th * s0) / th) _ th :=
    (((hasDerivAt_id' _).mul_const s0).const_sub h0).fun_div (hasDerivAt_id' _) (by positivity)
  rw [hder.deriv]
  ring

/-- The logarithm of the composition product xᵐ(1 − x)ⁿ, written as m ln x + n ln(1 − x), has a derivative with respect to x that, multiplied by x, equals m − n x/(1 − x). -/
theorem log_composition_product_slope_in_log_mole_fraction (x m n : ℝ) (hx : 0 < x) (hm : 0 < m) (hn : 0 < n) (hne : 1 - x ≠ 0) :
    x * deriv (fun x ↦ m * log x + n * log (1 - x)) x = m - n * x / (1 - x) := by
  have hder : HasDerivAt (fun x ↦ m * log x + n * log (1 - x)) _ x :=
    (((hasDerivAt_id' _).log (by positivity)).const_mul m).fun_add ((((hasDerivAt_id' _).const_sub 1).log hne).const_mul n)
  rw [hder.deriv]
  field_simp
  ring

/-- The ideal mixing entropy per initial tin atom, divided by minus the Boltzmann constant, has a derivative with respect to z equal to m times the logarithm of the mole fraction of M plus n times the logarithm of the mole fraction of tin. -/
theorem deriv_mixing_term_in_dissolved_amount (m n z : ℝ) (hm : 0 < m) (hn : 0 < n) (hz : 0 < z) :
    deriv (fun z ↦ m * z * log (m * z / (1 + (m + n) * z)) + (1 + n * z) * log ((1 + n * z) / (1 + (m + n) * z))) z = m * log (m * z / (1 + (m + n) * z)) + n * log ((1 + n * z) / (1 + (m + n) * z)) := by
  have hder : HasDerivAt (fun z ↦ m * z * log (m * z / (1 + (m + n) * z)) + (1 + n * z) * log ((1 + n * z) / (1 + (m + n) * z))) _ z :=
    (((hasDerivAt_id' _).const_mul m).fun_mul ((((hasDerivAt_id' _).const_mul m).fun_div (((hasDerivAt_id' _).const_mul (m + n)).const_add 1) (by positivity)).log (by positivity))).fun_add ((((hasDerivAt_id' _).const_mul n).const_add 1).fun_mul (((((hasDerivAt_id' _).const_mul n).const_add 1).fun_div (((hasDerivAt_id' _).const_mul (m + n)).const_add 1) (by positivity)).log (by positivity)))
  rw [hder.deriv]
  field_simp
  ring

end DissolutionOfACompoundMSn
